import Mathlib

/-!
# Electrons accelerated from rest in a silicon channel: distance, velocity and pressure

Electrons enter a silicon n-channel at rest and are driven towards the drain by a uniform field of magnitude E. The effective mass m and the momentum relaxation time τ are constant, and q is the elementary charge.

With relaxation and without pressure, w is the mean velocity divided by the drift velocity qEτ/m, with 0 < w < 1 along the channel. The distance from the entry, divided by qEτ²/m, is then −(w + log(1 − w)).

For the pressure estimate, the velocity is the collision-free one, vb = √(2·acc·xx), where acc = qE/m and xx is the distance from the entry. J is the constant electron flux, so J/vb is the electron density per length. The pressure is isothermal at temperature T. With th = k_BT/m, the pressure divided by m is J·th/vb.
-/

open Real

namespace ElectronsAcceleratedFromRestInA

/-- The derivative of the scaled distance −(w + log(1 − w)) with respect to the scaled velocity w is w/(1 − w). -/
theorem deriv_scaled_distance_wrt_scaled_velocity (w : ℝ) (hw : 0 < w) (hne : 1 - w ≠ 0) :
    deriv (fun w ↦ -(w + log (1 - w))) w = w / (1 - w) := by
  have hder : HasDerivAt (fun w ↦ -(w + log (1 - w))) _ w :=
    ((hasDerivAt_id' _).fun_add (((hasDerivAt_id' _).const_sub 1).log hne)).fun_neg
  rw [hder.deriv]
  field_simp
  ring

/-- For the collision-free velocity vb and an isothermal pressure, the ratio of the pressure force per electron to the inertial term is th/vb², that is, k_BT/(m·vb²). -/
theorem pressure_to_inertia_ratio_for_collision_free_velocity (acc th J xx vb : ℝ) (hacc : 0 < acc) (hth : 0 < th) (hJ : 0 < J) (hxx : 0 < xx)
    (hne : vb * deriv (fun xx ↦ √(2 * acc * xx)) xx ≠ 0) (evb : vb = √(2 * acc * xx)) :
    (-deriv (fun xx ↦ J * th / √(2 * acc * xx)) xx) / (J / vb) / (vb * deriv (fun xx ↦ √(2 * acc * xx)) xx) = th / vb ^ 2 := by
  subst evb
  have hder1 : HasDerivAt (fun xx ↦ J * th / √(2 * acc * xx)) _ xx :=
    (hasDerivAt_const _ (J * th)).fun_div (((hasDerivAt_id' _).const_mul (2 * acc)).sqrt (by positivity)) (by positivity)
  have hder2 : HasDerivAt (fun xx ↦ √(2 * acc * xx)) _ xx :=
    ((hasDerivAt_id' _).const_mul (2 * acc)).sqrt (by positivity)
  rw [hder1.deriv, hder2.deriv]
  field_simp
  ring

end ElectronsAcceleratedFromRestInA
